import Mathlib

/-!
# Feenberg scaling: the bilinear map of the coupling and radii of convergence

Feenberg scaling splits a Hermitian matrix H = H₀+V anew, with H₀′ = H₀/(1−a), V′ = H−H₀′ and real a<1. Then H₀′+zV′ is a multiple of H₀+uV, where the unscaled coupling u and the scaled coupling z are related by u = (1−a)z/(1−az).

The following expressions are taken as given. For a branch point uₛ of the eigenvalue, put w = 1/uₛ, x = Re(1−w) and y = |Im w|. Its image zₛ satisfies 1/|zₛ|² = 1−2cx+c²(x²+y²), where c = 1−a.

In a two-level model, D is the gap of the diagonal matrix H₀, G the gap between the diagonal elements of H, and K the off-diagonal element of V. The perturbation series has radius of convergence ρ₀ = D/√((G−D)²+4K²) without scaling, and ρ_F = G/(2K) for Feenberg's choice c = D/G, which removes third order. All variables in the theorems are real.
-/

open Real

namespace FeenbergScalingTheBilinearMapOf

/-- For positive a and u and nonzero denominators, inserting the scaled coupling z = u/(1−a+au) into the map (1−a)z/(1−az) returns the unscaled coupling u. -/
theorem coupling_map_undoes_inverse_map (a u : ℝ) (ha : 0 < a) (hu : 0 < u) (hne : 1 - a * (u / (1 - a + a * u)) ≠ 0)
    (hne1 : 1 - a + a * u ≠ 0) :
    (1 - a) * (u / (1 - a + a * u)) / (1 - a * (u / (1 - a + a * u))) = u := by
  grind

/-- For positive a and z with 1−az ≠ 0, the unscaled coupling u = (1−a)z/(1−az) has the derivative du/dz = (1−a)/(1−az)². -/
theorem derivative_of_coupling_map (a z : ℝ) (ha : 0 < a) (hz : 0 < z) (hne : 1 - a * z ≠ 0) (hne1 : (1 - a * z) ^ 2 ≠ 0) :
    deriv (fun z ↦ (1 - a) * z / (1 - a * z)) z = (1 - a) / (1 - a * z) ^ 2 := by
  have hder : HasDerivAt (fun z ↦ (1 - a) * z / (1 - a * z)) _ z :=
    ((hasDerivAt_id' _).const_mul (1 - a)).fun_div (((hasDerivAt_id' _).const_mul a).const_sub 1) hne
  rw [hder.deriv]
  ring

/-- For positive a and u, the reciprocal scaled coupling 1/z = (1−a+au)/u satisfies 1−1/z = (1−a)(1−1/u). In the reciprocal coupling, the scaling is a dilation by the factor 1−a about the point 1. -/
theorem reciprocal_coupling_dilates_about_one (a u : ℝ) (ha : 0 < a) (hu : 0 < u) :
    1 - (1 - a + a * u) / u = (1 - a) * (1 - 1 / u) := by
  field_simp
  ring

/-- For positive x and y, the parabola 1−2cx+c²(x²+y²), which gives 1/|zₛ|² for the scaled branch point, takes the value y²/(x²+y²) at c = x/(x²+y²). -/
theorem inverse_square_branch_point_distance_at_vertex (x y : ℝ) (hx : 0 < x) (hy : 0 < y) :
    1 - 2 * (x / (x ^ 2 + y ^ 2)) * x + (x / (x ^ 2 + y ^ 2)) ^ 2 * (x ^ 2 + y ^ 2) = y ^ 2 / (x ^ 2 + y ^ 2) := by
  field_simp
  ring

/-- In the two-level model with positive D, G and K, the inverse squares of the unscaled and Feenberg radii of convergence differ by 1/ρ₀² − 1/ρ_F² = (G−D)[(G−D)G²+4K²(D+G)]/(D²G²). -/
theorem two_level_difference_of_inverse_square_radii (D G K : ℝ) (hD : 0 < D) (hG : 0 < G) (hK : 0 < K) :
    ((G - D) ^ 2 + 4 * K ^ 2) / D ^ 2 - 4 * K ^ 2 / G ^ 2 = (G - D) * ((G - D) * G ^ 2 + 4 * K ^ 2 * (D + G)) / (D ^ 2 * G ^ 2) := by
  field_simp
  ring

end FeenbergScalingTheBilinearMapOf
